import Mathlib

/-!
# Steady streaming along a wall around a pulsating bubble

A hemispherical bubble on a flat, rigid, no-slip wall pulsates with small amplitude ξ about its mean radius R₀, at angular frequency ω, in an incompressible Newtonian liquid. The viscous layer at the wall is thin, and its oscillation drives a steady flow.

The distance from the bubble axis along the wall is r. Outside the layer, the liquid oscillates along the wall with velocity amplitude U = A/r², where A = ωξR₀². Us is this amplitude divided by A, so Us = 1/r². The steady radial velocity at the outer edge of the layer, positive outward, is u_L = −(3UU′ + 2U²/r)/(4ω), where U′ = dU/dr; this formula is a premise here. Steady velocities are divided by A²/ω, which turns u_L into the left side of the first theorem.
-/

open Real

namespace SteadyStreamingAlongAWallAround

/-- For an oscillation amplitude that falls as 1/r², the formula for the steady velocity at the layer edge gives 1/r⁵ in scaled form, which is directed away from the bubble. -/
theorem streaming_velocity_eq_inv_r_pow_five (r Us : ℝ) (hr : 0 < r) (eUs : Us = 1 / r ^ 2) :
    (-(3 * Us * deriv (fun r ↦ 1 / r ^ 2) r + 2 * Us ^ 2 / r)) / 4 = 1 / r ^ 5 := by
  subst eUs
  have hder : HasDerivAt (fun r ↦ 1 / r ^ 2) _ r :=
    (hasDerivAt_const _ 1).fun_div ((hasDerivAt_id' _).fun_pow 2) (by positivity)
  rw [hder.deriv]
  field_simp
  ring

/-- For the scaled steady radial velocity 1/r⁵, the negative of its divergence along the wall, −(1/r) d(r·r⁻⁵)/dr, is 4/r⁶. By continuity, this is the scaled rate at which the steady vertical velocity increases with height at the layer edge. -/
theorem neg_surface_divergence_of_streaming_velocity (r : ℝ) (hr : 0 < r) :
    (-deriv (fun r ↦ r * (1 / r ^ 5)) r) / r = 4 / r ^ 6 := by
  have hder : HasDerivAt (fun r ↦ r * (1 / r ^ 5)) _ r :=
    (hasDerivAt_id' _).fun_mul ((hasDerivAt_const _ 1).fun_div ((hasDerivAt_id' _).fun_pow 5) (by positivity))
  rw [hder.deriv]
  field_simp
  ring

end SteadyStreamingAlongAWallAround
